import Mathlib

/-!
# Shorts and opens in an aluminium line array: steps towards the best line/space split

Parallel aluminium lines have pitch Pp, space sp and width w = Pp − sp; u is the fraction sp/Pp. Disc-shaped, Poisson-distributed defects cause shorts by bridging a space and opens by spanning a line. Their size distributions fall as 1/diameter³ above peak sizes assumed no larger than space or width. The fault density is then

λ = Ka/(2·sp·(sp+Pp)) + Kb/(2w(w+Pp)) = [Ka·g(u) + Kb·g(1−u)]/Pp²,

with g(u) = 1/(2u(1+u)). The strengths Ka (shorts) and Kb (opens) are areal defect density times squared peak size, and rr = ln(Ka/Kb). Taken as given, to leading order: the optimal u is 1/2 + 3·rr/26, and missing it by d raises λ by the fraction (52/9)d². Of Nn tested structures a fraction Yy passes, with binomial variance Yy(1−Yy)/Nn; −ln Yy estimates λ times a structure's area.
-/

open Real

namespace ShortsAndOpensInAnAluminium

/-- For u > 0, the geometric factor g(u) = 1/(2u(1+u)) of the fault density satisfies −g′(u) = (1+2u)/(2u²(1+u)²). -/
theorem neg_deriv_geometric_factor (u : ℝ) (hu : 0 < u) :
    -deriv (fun u ↦ 1 / (2 * u * (1 + u))) u = (1 + 2 * u) / (2 * u ^ 2 * (1 + u) ^ 2) := by
  have hder : HasDerivAt (fun u ↦ 1 / (2 * u * (1 + u))) _ u :=
    (hasDerivAt_const _ 1).fun_div (((hasDerivAt_id' _).const_mul 2).fun_mul ((hasDerivAt_id' _).const_add 1)) (by positivity)
  rw [hder.deriv]
  field_simp
  ring

/-- At fixed pitch, the derivative of the fault density with respect to the space, at sp = u·Pp > 0 and w = (1−u)·Pp, is half of −Ka(2·sp+Pp)/(sp²(sp+Pp)²) + Kb(2w+Pp)/(w²(w+Pp)²), provided the denominators do not vanish. -/
theorem deriv_fault_density_wrt_space (Pp Ka Kb u : ℝ) (hPp : 0 < Pp) (hKa : 0 < Ka) (hKb : 0 < Kb) (hu : 0 < u)
    (hne : 2 * (Pp - u * Pp) * (2 * Pp - u * Pp) ≠ 0)
    (hne1 : ((1 - u) * Pp) ^ 2 * ((1 - u) * Pp + Pp) ^ 2 ≠ 0) :
    deriv (fun sp ↦ Ka / (2 * sp * (sp + Pp)) + Kb / (2 * (Pp - sp) * (2 * Pp - sp))) (u * Pp) = ((-Ka) * (2 * u * Pp + Pp) / ((u * Pp) ^ 2 * (u * Pp + Pp) ^ 2) + Kb * (2 * (1 - u) * Pp + Pp) / (((1 - u) * Pp) ^ 2 * ((1 - u) * Pp + Pp) ^ 2)) / 2 := by
  have hder : HasDerivAt (fun sp ↦ Ka / (2 * sp * (sp + Pp)) + Kb / (2 * (Pp - sp) * (2 * Pp - sp))) _ (u * Pp) :=
    ((hasDerivAt_const _ Ka).fun_div (((hasDerivAt_id' _).const_mul 2).fun_mul ((hasDerivAt_id' _).add_const Pp)) (by positivity)).fun_add ((hasDerivAt_const _ Kb).fun_div ((((hasDerivAt_id' _).const_sub Pp).const_mul 2).fun_mul ((hasDerivAt_id' _).const_sub (2 * Pp))) (by positivity))
  rw [hder.deriv]
  field_simp
  ring

/-- The binomial variance Yy(1−Yy)/Nn of the pass fraction, multiplied by the squared derivative of −ln Yy with respect to Yy, equals (1−Yy)/(Nn·Yy). -/
theorem propagated_variance_of_neg_log_pass_fraction (Nn Yy : ℝ) (hNn : 0 < Nn) (hYy : 0 < Yy) :
    (deriv (fun Yy ↦ -log Yy) Yy) ^ 2 * Yy * (1 - Yy) / Nn = (1 - Yy) / (Nn * Yy) := by
  have hder : HasDerivAt (fun Yy ↦ -log Yy) _ Yy :=
    ((hasDerivAt_id' _).log (by positivity)).fun_neg
  rw [hder.deriv]
  field_simp

/-- For rr > 0, the expression (52/9)(3·rr/26)² for the leading-order relative excess of the fault density at equal line and space simplifies to rr²/13. -/
theorem equal_split_leading_excess_eq_log_ratio_sq_div_13 (rr : ℝ) (hrr : 0 < rr) :
    52 / 9 * (3 * rr / 26) ^ 2 = rr ^ 2 / 13 := by
  ring

end ShortsAndOpensInAnAluminium
